import Mathlib

/-!
# Electron distribution near a partly specular metal surface

A free-electron metal fills the half-space z > 0. The field E1·exp(−z/dl) acts along x, parallel to the surface; E1 is its amplitude at the surface, dl its penetration depth and z the depth. Electrons have charge −q, mass M and Fermi velocity V; hb is the reduced Planck constant. The deviation from the Fermi function f₀ is (−∂f₀/∂ε)·vₓ·Φ, with ε the energy and vₓ the velocity along x. Φ is PhiIn for electrons approaching the surface and PhiOut = PhiP + PhiH for those leaving it: PhiP follows the field, PhiH decays as exp(−s·z/a). Here a is the speed normal to the surface. For relaxation time τ and angular frequency ω, s is 1/τ − iω; the theorems take s real and positive, as at ω = 0. The surface reflects a fraction p of the electrons specularly and the rest diffusely.
-/

open Real

namespace ElectronDistributionNearAPartlySpecular

/-- For electrons approaching the surface, PhiIn satisfies the linearised Boltzmann equation s·Φ − a·dΦ/dz = −q·E1·exp(−z/dl). -/
theorem incoming_distribution_solves_boltzmann (s a dl z q E1 PhiIn : ℝ) (hs : 0 < s) (ha : 0 < a) (hdl : 0 < dl) (hz : 0 < z)
    (hq : 0 < q) (hE1 : 0 < E1) (ePhiIn : PhiIn = (-q) * E1 * exp ((-z) / dl) / (s + a / dl)) :
    s * PhiIn - a * deriv (fun z ↦ (-q) * E1 * exp ((-z) / dl) / (s + a / dl)) z = (-q) * E1 * exp ((-z) / dl) := by
  subst ePhiIn
  have hder : HasDerivAt (fun z ↦ (-q) * E1 * exp ((-z) / dl) / (s + a / dl)) _ z :=
    (((hasDerivAt_id' _).fun_neg.div_const dl).exp.const_mul ((-q) * E1)).div_const (s + a / dl)
  rw [hder.deriv]
  field_simp
  ring

/-- For electrons leaving the surface, PhiOut satisfies the linearised Boltzmann equation s·Φ + a·dΦ/dz = −q·E1·exp(−z/dl), provided s differs from a/dl. -/
theorem outgoing_distribution_solves_boltzmann (s a dl z q E1 p PhiH PhiP PhiOut : ℝ) (hs : 0 < s) (ha : 0 < a) (hdl : 0 < dl)
    (hz : 0 < z) (hq : 0 < q) (hE1 : 0 < E1) (hp : 0 < p) (hne : s - a / dl ≠ 0)
    (ePhiH : PhiH = (-q) * E1 * (p / (s + a / dl) - 1 / (s - a / dl)) * exp ((-s) * z / a))
    (ePhiP : PhiP = (-q) * E1 * exp ((-z) / dl) / (s - a / dl))
    (ePhiOut : PhiOut = PhiP + PhiH) :
    s * PhiOut + a * deriv (fun z ↦ (-q) * E1 * exp ((-z) / dl) / (s - a / dl) + (-q) * E1 * (p / (s + a / dl) - 1 / (s - a / dl)) * exp ((-s) * z / a)) z = (-q) * E1 * exp ((-z) / dl) := by
  subst ePhiOut ePhiP ePhiH
  have hder : HasDerivAt (fun z ↦ (-q) * E1 * exp ((-z) / dl) / (s - a / dl) + (-q) * E1 * (p / (s + a / dl) - 1 / (s - a / dl)) * exp ((-s) * z / a)) _ z :=
    ((((hasDerivAt_id' _).fun_neg.div_const dl).exp.const_mul ((-q) * E1)).div_const (s - a / dl)).fun_add ((((hasDerivAt_id' _).const_mul (-s)).div_const a).exp.const_mul ((-q) * E1 * (p / (s + a / dl) - 1 / (s - a / dl))))
  rw [hder.deriv]
  grind

/-- At z = 0, the solution for electrons leaving the surface equals p times the solution for electrons approaching it. -/
theorem outgoing_eq_specular_fraction_mul_incoming_at_surface (s a dl q E1 p : ℝ) (hs : 0 < s) (ha : 0 < a) (hdl : 0 < dl) (hq : 0 < q) (hE1 : 0 < E1)
    (hp : 0 < p) (hne : s - a / dl ≠ 0) :
    (-q) * E1 * exp ((-0) / dl) / (s - a / dl) + (-q) * E1 * (p / (s + a / dl) - 1 / (s - a / dl)) * exp ((-s) * 0 / a) = p * ((-q) * E1 * exp ((-0) / dl) / (s + a / dl)) := by
  ring

/-- With the electron density n = (M·V/hb)³/(3π²), the density of states at the Fermi energy, 3n/(M·V²), equals M²·V/(π²·hb³). -/
theorem fermi_density_of_states_from_electron_density (V M hb : ℝ) (hV : 0 < V) (hM : 0 < M) (hhb : 0 < hb) :
    3 * ((M * V / hb) ^ 3 / (3 * π ^ 2)) / (M * V ^ 2) = M ^ 2 * V / (π ^ 2 * hb ^ 3) := by
  field_simp

end ElectronDistributionNearAPartlySpecular
